import Mathlib

/-!
# Burial and desorption of selenium during GaInP growth

A GaInP crystal grows at the constant rate G (thickness per time) while residual selenium enters its surface layer, of thickness a, at the constant flux F (atoms per area and time). Each selenium atom in the layer desorbs at the rate k (per time). N is the number of selenium atoms per area in the layer at time t, and N0 is its value at t = 0.

With selenium evenly mixed through the layer, growth buries it at the rate G/a per atom, so lam = k + G/a is the total loss rate per atom. The steady concentration in the crystal is then F/(G + a·k).

In a different burial model, each layer of thickness a starts free of selenium, is exposed for the time a/G and is then covered all at once. Nexp is the number of selenium atoms per area in it after exposure for a time t.
-/

open Real

namespace BurialAndDesorptionOfSeleniumDuring

/-- The surface amount N = F/lam + (N0 − F/lam)·exp(−lam·t) satisfies the balance of arrival, desorption and burial, dN/dt = F − k·N − G·N/a. -/
theorem surface_selenium_satisfies_balance (F a k G t N0 lam N : ℝ) (hF : 0 < F) (ha : 0 < a) (hk : 0 < k) (hG : 0 < G) (ht : 0 < t)
    (hN0 : 0 < N0) (elam : lam = k + G / a)
    (eN : N = F / lam + (N0 - F / lam) * exp ((-lam) * t)) :
    deriv (fun t ↦ F / (k + G / a) + (N0 - F / (k + G / a)) * exp ((-(k + G / a)) * t)) t = F - k * N - G * N / a := by
  subst eN elam
  have hder : HasDerivAt (fun t ↦ F / (k + G / a) + (N0 - F / (k + G / a)) * exp ((-(k + G / a)) * t)) _ t :=
    (((hasDerivAt_id' _).const_mul (-(k + G / a))).exp.const_mul (N0 - F / (k + G / a))).const_add (F / (k + G / a))
  rw [hder.deriv]
  field_simp
  ring

/-- At time zero, the expression for the surface amount under even mixing equals the starting amount N0. -/
theorem surface_selenium_initial_value (F a k G N0 : ℝ) (hF : 0 < F) (ha : 0 < a) (hk : 0 < k) (hG : 0 < G) (hN0 : 0 < N0) :
    F / (k + G / a) + (N0 - F / (k + G / a)) * exp ((-(k + G / a)) * 0) = N0 := by
  norm_num

/-- The thickness grown in the time 1/lam, over which the departure from the steady concentration falls by a factor e, is G/lam = a·G/(G + a·k). -/
theorem transient_decay_length_eq (a k G lam : ℝ) (ha : 0 < a) (hk : 0 < k) (hG : 0 < G) (elam : lam = k + G / a) :
    G / lam = a * G / (G + a * k) := by
  subst elam
  field_simp
  ring

/-- On logarithmic axes, the steady concentration F/(G + a·k) plotted against the growth rate G has the slope −G/(G + a·k). -/
theorem log_log_slope_of_concentration_vs_growth_rate (F a k G : ℝ) (hF : 0 < F) (ha : 0 < a) (hk : 0 < k) (hG : 0 < G) :
    G * deriv (fun G ↦ log (F / (G + a * k))) G = (-G) / (G + a * k) := by
  have hder : HasDerivAt (fun G ↦ log (F / (G + a * k))) _ G :=
    ((hasDerivAt_const _ F).fun_div ((hasDerivAt_id' _).add_const (a * k)) (by positivity)).log (by positivity)
  rw [hder.deriv]
  field_simp
  ring

/-- For a layer that is covered all at once, the amount Nexp = (F/k)·(1 − exp(−k·t)) satisfies the balance of arrival and desorption during exposure, dNexp/dt = F − k·Nexp. -/
theorem exposed_layer_selenium_satisfies_balance (F k t Nexp : ℝ) (hF : 0 < F) (hk : 0 < k) (ht : 0 < t)
    (eNexp : Nexp = F / k * (1 - exp ((-k) * t))) :
    deriv (fun t ↦ F / k * (1 - exp ((-k) * t))) t = F - k * Nexp := by
  subst eNexp
  have hder : HasDerivAt (fun t ↦ F / k * (1 - exp ((-k) * t))) _ t :=
    (((hasDerivAt_id' _).const_mul (-k)).exp.const_sub 1).const_mul (F / k)
  rw [hder.deriv]
  field_simp
  ring

/-- Dividing the amount Nexp reached after the exposure time a/G by the layer thickness a gives the selenium concentration F/(a·k)·(1 − exp(−a·k/G)) in the covered layer. -/
theorem covered_layer_concentration_eq (F a k G : ℝ) (hF : 0 < F) (ha : 0 < a) (hk : 0 < k) (hG : 0 < G) :
    F / k * (1 - exp ((-k) * (a / G))) / a = F / (a * k) * (1 - exp ((-a) * k / G)) := by
  ring

end BurialAndDesorptionOfSeleniumDuring
